import Mathlib

/-!
# Electron profile and Bernoulli function for Blakemore statistics

Electrons carry a constant current density J along an edge of length h between two nodes in a semiconductor. The potential ψ is linear, and the temperature T, the mobility μ and the band-edge density of states N_c are constant. The electron density is N_c/(exp(−η) + gm), where gm is the Blakemore parameter and η is the quasi-Fermi energy minus the conduction band edge, divided by kT.

The position s is the distance from the first node divided by h, and v0 is exp(η) at s = 0. The scaled potential step is d = q(ψ₁ − ψ₀)/(kT), from the first node to the second, with the elementary charge q. The scaled current density is j = Jh/(μkTN_c), positive towards the second node, and a = d + gm·j. The Bernoulli function is B(x) = x/(exp(x) − 1) with a dimensionless argument x, and dB is its derivative with respect to x.
-/

open Real

namespace ElectronProfileAndBernoulliFunctionFor

/-- For a positive potential step and a positive current, the profile exp(η) = v0·exp(a·s) + j·(exp(a·s) − 1)/a has the derivative (a·v0 + j)·exp(a·s) with respect to s. -/
theorem deriv_exp_eta_profile_along_edge (s d j gm v0 a : ℝ) (hs : 0 < s) (hd : 0 < d) (hj : 0 < j) (hgm : 0 < gm) (hv0 : 0 < v0)
    (ea : a = d + gm * j) :
    deriv (fun s ↦ v0 * exp ((d + gm * j) * s) + j * (exp ((d + gm * j) * s) - 1) / (d + gm * j)) s = (a * v0 + j) * exp (a * s) := by
  subst ea
  have hder : HasDerivAt (fun s ↦ v0 * exp ((d + gm * j) * s) + j * (exp ((d + gm * j) * s) - 1) / (d + gm * j)) _ s :=
    (((hasDerivAt_id' _).const_mul (d + gm * j)).exp.const_mul v0).fun_add (((((hasDerivAt_id' _).const_mul (d + gm * j)).exp.sub_const 1).const_mul j).div_const (d + gm * j))
  rw [hder.deriv]
  field_simp

/-- For x > 0, the derivative of the Bernoulli function x/(exp(x) − 1) is (exp(x)·(1 − x) − 1)/(exp(x) − 1)². -/
theorem deriv_bernoulli_function (x dB : ℝ) (hx : 0 < x) (hne : exp x - 1 ≠ 0) (hne1 : (exp x - 1) ^ 2 ≠ 0)
    (edB : dB = deriv (fun x ↦ x / (exp x - 1)) x) :
    dB = (exp x * (1 - x) - 1) / (exp x - 1) ^ 2 := by
  subst edB
  have hder : HasDerivAt (fun x ↦ x / (exp x - 1)) _ x :=
    (hasDerivAt_id' _).fun_div ((hasDerivAt_id' _).exp.sub_const 1) hne
  rw [hder.deriv]
  ring

end ElectronProfileAndBernoulliFunctionFor
